import Mathlib

/-!
# Kernel normalisation and satellite variance for a vibrational doublet

A model of water vapour has two sharp vibrational lines of equal weight. Its normalised imaginary-time dipole correlation function is the integral of the symmetrised spectrum over positive frequencies against the folded kernel k(t, x) = cosh[x(1/2 − t)]/cosh(x/2). Here x = βħω is the angular frequency ω in thermal units, β is the inverse thermal energy, and t = τ/(βħ) is the imaginary time τ in units of βħ.

The two lines lie at x₀ ± s with weight 1/2 each, so s is half their splitting in thermal units and the doublet has variance s². A rival spectrum has a central line of weight 3/4 at x₀ and two satellites of weight 1/8 each at x₀ ± 2s. Both x and s are taken to be positive.
-/

open Real

namespace KernelNormalisationAndSatelliteVarianceFor

/-- At imaginary time t = 0, the folded kernel equals 1 for every positive frequency x. -/
theorem folded_kernel_eq_one_at_time_zero (x : ℝ) (hx : 0 < x) :
    cosh (x * (1 / 2 - 0)) / cosh (x / 2) = 1 := by
  field_simp
  ring

/-- Two satellites of weight 1/8, each at a distance 2s from the centre, contribute a variance of s², the same as that of the doublet. -/
theorem satellite_variance_eq_doublet_variance (s : ℝ) (hs : 0 < s) :
    2 * (1 / 8) * (2 * s) ^ 2 = s ^ 2 := by
  ring

end KernelNormalisationAndSatelliteVarianceFor
